import Mathlib

/-!
# Cubic interpolation of a tabulated form factor: weights, node polynomial and strain derivative

A projector's radial form factor F(q), tabulated at wave numbers qⱼ = jh, is interpolated by the cubic through q₋₁, q₀, q₁, q₂. With q = q₀ + sh, the nodes lie at s = −1, 0, 1, 2. Interpolation uses 0 ≤ s ≤ 1; the identities in s assume only s > 0. The Lagrange weights of these nodes are Lm = −s(s−1)(s−2)/6, L0 = (s+1)(s−1)(s−2)/2, L1 = −(s+1)s(s−2)/2 and L2 = (s+1)s(s−1)/6. The dimensionless node polynomial is w = (s+1)s(s−1)(s−2); the interpolation error is h⁴w times a fourth divided difference of F.

The slope of F enters the stress because strain changes q. Stretching the crystal by a strain eta along one direction divides the wave vector's component along it by 1 + eta. Here qn is that component before stretching, and qp is the magnitude of the unchanged perpendicular part.
-/

open Real

namespace CubicInterpolationOfATabulatedForm

/-- The function s⁴ minus its cubic interpolant Lm + L1 + 16·L2 on the nodes −1, 0, 1, 2 equals the node polynomial w. -/
theorem interpolation_error_of_fourth_power (s L1 L2 Lm w : ℝ) (hs : 0 < s) (eL1 : L1 = (-(s + 1)) * s * (s - 2) / 2)
    (eL2 : L2 = (s + 1) * s * (s - 1) / 6) (eLm : Lm = (-s) * (s - 1) * (s - 2) / 6)
    (ew : w = (s + 1) * s * (s - 1) * (s - 2)) :
    s ^ 4 - (Lm + L1 + 16 * L2) = w := by
  subst ew eLm eL2 eL1
  ring

/-- The function s⁵ minus its cubic interpolant −Lm + L1 + 32·L2 on the nodes −1, 0, 1, 2 equals (s + 2)·w. -/
theorem interpolation_error_of_fifth_power (s L1 L2 Lm w : ℝ) (hs : 0 < s) (eL1 : L1 = (-(s + 1)) * s * (s - 2) / 2)
    (eL2 : L2 = (s + 1) * s * (s - 1) / 6) (eLm : Lm = (-s) * (s - 1) * (s - 2) / 6)
    (ew : w = (s + 1) * s * (s - 1) * (s - 2)) :
    s ^ 5 - ((-Lm) + L1 + 32 * L2) = (s + 2) * w := by
  subst ew eLm eL2 eL1
  ring

/-- In terms of the offset u = s − 1/2 from the midpoint of the central interval, the node polynomial is w = (u² − 1/4)(u² − 9/4). -/
theorem node_polynomial_factored_about_midpoint (s w : ℝ) (hs : 0 < s) (ew : w = (s + 1) * s * (s - 1) * (s - 2)) :
    w = ((s - 1 / 2) ^ 2 - 1 / 4) * ((s - 1 / 2) ^ 2 - 9 / 4) := by
  subst ew
  ring

/-- With u = s − 1/2, the node polynomial is w = (u² − 5/4)² − 1. -/
theorem node_polynomial_as_square_minus_one (s w : ℝ) (hs : 0 < s) (ew : w = (s + 1) * s * (s - 1) * (s - 2)) :
    w = ((s - 1 / 2) ^ 2 - 5 / 4) ^ 2 - 1 := by
  subst ew
  ring

/-- For positive qn and qp, the derivative of the strained wave number √(qp² + qn²/(1 + eta)²) with respect to eta at zero strain is −qn²/√(qp² + qn²). -/
theorem strain_derivative_of_wave_number (qn qp : ℝ) (hqn : 0 < qn) (hqp : 0 < qp) (hne : (1 + 0) ^ 2 ≠ 0) :
    deriv (fun eta ↦ √(qp ^ 2 + qn ^ 2 / (1 + eta) ^ 2)) 0 = (-qn ^ 2) / √(qp ^ 2 + qn ^ 2) := by
  have hder : HasDerivAt (fun eta ↦ √(qp ^ 2 + qn ^ 2 / (1 + eta) ^ 2)) _ 0 :=
    (((hasDerivAt_const _ (qn ^ 2)).fun_div (((hasDerivAt_id' _).const_add 1).fun_pow 2) (by positivity)).const_add (qp ^ 2)).sqrt (by positivity)
  rw [hder.deriv]
  ring

/-- The two inner Lagrange weights minus the two outer ones give L0 + L1 − Lm − L2 = 1 + s(1 − s). -/
theorem inner_weights_minus_outer_weights (s L0 L1 L2 Lm : ℝ) (hs : 0 < s) (eL0 : L0 = (s + 1) * (s - 1) * (s - 2) / 2)
    (eL1 : L1 = (-(s + 1)) * s * (s - 2) / 2) (eL2 : L2 = (s + 1) * s * (s - 1) / 6)
    (eLm : Lm = (-s) * (s - 1) * (s - 2) / 6) :
    L0 + L1 - Lm - L2 = 1 + s * (1 - s) := by
  subst eLm eL2 eL1 eL0
  ring

end CubicInterpolationOfATabulatedForm
